import Mathlib

/-!
# Differential voltage of a linearized latch under an exponential current pulse

Two identical cross-coupled inverters form a latch, linearized about its metastable point. The differential voltage v is the voltage of node 1 minus that of node 2. Each node has capacitance C to fixed potentials, and there is no capacitance between the nodes. Without injected current, v grows at the rate lam, which is the inverter's transconductance minus its output conductance, divided by C. At time t = 0 the differential voltage is −V0, with V0 > 0, and a pulse of total charge Q and decay time tau begins. Its current (Q/tau)·exp(−t/tau) is the current injected into node 1 minus that injected into node 2, and the latch equation is C·dv/dt = C·lam·v + (Q/tau)·exp(−t/tau). Qcs = C·V0·(1 + lam·tau) is the critical charge of the pulse for upset in this linear model.
-/

open Real

namespace DifferentialVoltageOfALinearizedLatch

/-- The differential voltage V0·[(Q/Qcs − 1)·exp(lam·t) − (Q/Qcs)·exp(−t/tau)] satisfies the linear latch equation driven by the exponential pulse at every time t > 0. -/
theorem differential_voltage_satisfies_latch_equation (C lam tau V0 Q t Qcs v : ℝ) (hC : 0 < C) (hlam : 0 < lam) (htau : 0 < tau)
    (hV0 : 0 < V0) (hQ : 0 < Q) (ht : 0 < t) (eQcs : Qcs = C * V0 * (1 + lam * tau))
    (ev : v = V0 * ((Q / Qcs - 1) * exp (lam * t) - Q / Qcs * exp ((-t) / tau))) :
    C * deriv (fun t ↦ V0 * ((Q / (C * V0 * (1 + lam * tau)) - 1) * exp (lam * t) - Q / (C * V0 * (1 + lam * tau)) * exp ((-t) / tau))) t = C * lam * v + Q / tau * exp ((-t) / tau) := by
  subst ev eQcs
  have hder : HasDerivAt (fun t ↦ V0 * ((Q / (C * V0 * (1 + lam * tau)) - 1) * exp (lam * t) - Q / (C * V0 * (1 + lam * tau)) * exp ((-t) / tau))) _ t :=
    ((((hasDerivAt_id' _).const_mul lam).exp.const_mul (Q / (C * V0 * (1 + lam * tau)) - 1)).fun_sub (((hasDerivAt_id' _).fun_neg.div_const tau).exp.const_mul (Q / (C * V0 * (1 + lam * tau))))).const_mul V0
  rw [hder.deriv]
  field_simp
  ring

/-- At t = 0 the same expression for the differential voltage equals −V0. -/
theorem differential_voltage_initial_value (C lam tau V0 Q : ℝ) (hC : 0 < C) (hlam : 0 < lam) (htau : 0 < tau) (hV0 : 0 < V0)
    (hQ : 0 < Q) :
    V0 * ((Q / (C * V0 * (1 + lam * tau)) - 1) * exp (lam * 0) - Q / (C * V0 * (1 + lam * tau)) * exp ((-0) / tau)) = -V0 := by
  norm_num

end DifferentialVoltageOfALinearizedLatch
